import Mathlib

/-!
# Rashba bands in two dimensions: scales, density of states, spin polarization and chemical potential

Independent electrons in a plane with Rashba coupling have the energies E = hb²k²/(2m) ± a·k, where k is the wavenumber, m the effective mass, a the Rashba coefficient and hb the reduced Planck constant. The scales are k0 = m·a/hb² (wavenumber), ER = a·k0/2 (energy), n0 = k0²/π (density) and D0 = m/(π·hb²) (density of states per area). Further, q = k/k0, x = E/ER and y = 1+E/ER. The branches cross at E = 0. With r = √(1+x) = √y, the constant-energy circles have radii k0(1+r) and k0|r−1|, and opposite spins above the crossing. A disc of radius k holds k²/(4π) states per area and branch. At zero temperature, with E the chemical potential, the electron density n is taken as n0(1+x/2) above the crossing and n0·r below it.
-/

open Real

namespace RashbaBandsInTwoDimensionsScales

/-- The density scale n0 divided by twice the Rashba energy ER equals D0 = m/(π·hb²). -/
theorem density_of_states_scale_eq_ratio_of_scales (a m hb D0 k0 ER n0 : ℝ) (ha : 0 < a) (hm : 0 < m) (hhb : 0 < hb)
    (eD0 : D0 = m / (π * hb ^ 2)) (ek0 : k0 = m * a / hb ^ 2) (eER : ER = a * k0 / 2)
    (en0 : n0 = k0 ^ 2 / π) :
    n0 / (2 * ER) = D0 := by
  subst en0 eER ek0 eD0
  field_simp

/-- At wavenumber q·k0, the energy of the lower branch in units of ER is (q − 1)² − 1. -/
theorem lower_branch_in_reduced_units (a m hb q k0 ER : ℝ) (ha : 0 < a) (hm : 0 < m) (hhb : 0 < hb) (hq : 0 < q)
    (ek0 : k0 = m * a / hb ^ 2) (eER : ER = a * k0 / 2) :
    (hb ^ 2 * (q * k0) ^ 2 / (2 * m) - a * q * k0) / ER = (q - 1) ^ 2 - 1 := by
  subst eER ek0
  field_simp
  ring

/-- At wavenumber q·k0, the energy of the upper branch in units of ER is (q + 1)² − 1. -/
theorem upper_branch_in_reduced_units (a m hb q k0 ER : ℝ) (ha : 0 < a) (hm : 0 < m) (hhb : 0 < hb) (hq : 0 < q)
    (ek0 : k0 = m * a / hb ^ 2) (eER : ER = a * k0 / 2) :
    (hb ^ 2 * (q * k0) ^ 2 / (2 * m) + a * q * k0) / ER = (q + 1) ^ 2 - 1 := by
  subst eER ek0
  field_simp
  ring

/-- Above the crossing, the energy derivative of the number of states per area inside the outer circle is D0(1 + r)/(2r), with r = √(1 + x). -/
theorem outer_circle_density_of_states_above_crossing (a m hb x D0 k0 ER : ℝ) (ha : 0 < a) (hm : 0 < m) (hhb : 0 < hb) (hx : 0 < x)
    (eD0 : D0 = m / (π * hb ^ 2)) (ek0 : k0 = m * a / hb ^ 2) (eER : ER = a * k0 / 2) :
    deriv (fun x ↦ (m * a / hb ^ 2) ^ 2 * (√(1 + x) + 1) ^ 2 / (4 * π)) x / ER = D0 * (1 + √(1 + x)) / (2 * √(1 + x)) := by
  subst eER ek0 eD0
  have hder : HasDerivAt (fun x ↦ (m * a / hb ^ 2) ^ 2 * (√(1 + x) + 1) ^ 2 / (4 * π)) _ x :=
    ((((((hasDerivAt_id' _).const_add 1).sqrt (by positivity)).add_const 1).fun_pow 2).const_mul ((m * a / hb ^ 2) ^ 2)).div_const (4 * π)
  rw [hder.deriv]
  field_simp
  ring

/-- Above the crossing, the energy derivative of the summed numbers of states per area inside the outer and inner circles is the constant D0. -/
theorem density_of_states_constant_above_crossing (a m hb x D0 k0 ER : ℝ) (ha : 0 < a) (hm : 0 < m) (hhb : 0 < hb) (hx : 0 < x)
    (eD0 : D0 = m / (π * hb ^ 2)) (ek0 : k0 = m * a / hb ^ 2) (eER : ER = a * k0 / 2) :
    deriv (fun x ↦ (m * a / hb ^ 2) ^ 2 * ((√(1 + x) + 1) ^ 2 + (√(1 + x) - 1) ^ 2) / (4 * π)) x / ER = D0 := by
  subst eER ek0 eD0
  have hder : HasDerivAt (fun x ↦ (m * a / hb ^ 2) ^ 2 * ((√(1 + x) + 1) ^ 2 + (√(1 + x) - 1) ^ 2) / (4 * π)) _ x :=
    (((((((hasDerivAt_id' _).const_add 1).sqrt (by positivity)).add_const 1).fun_pow 2).fun_add (((((hasDerivAt_id' _).const_add 1).sqrt (by positivity)).sub_const 1).fun_pow 2)).const_mul ((m * a / hb ^ 2) ^ 2)).div_const (4 * π)
  rw [hder.deriv]
  field_simp
  ring

/-- For y > 0, the derivative of k0²[(1 + √y)² − (1 − √y)²]/(4π) with respect to y, divided by ER, is D0/√y. For y < 1 this is the density of states below the crossing, where the states counted lie between the two circles. -/
theorem density_of_states_below_crossing (a m hb y D0 k0 ER : ℝ) (ha : 0 < a) (hm : 0 < m) (hhb : 0 < hb) (hy : 0 < y)
    (eD0 : D0 = m / (π * hb ^ 2)) (ek0 : k0 = m * a / hb ^ 2) (eER : ER = a * k0 / 2) :
    deriv (fun y ↦ (m * a / hb ^ 2) ^ 2 * ((1 + √y) ^ 2 - (1 - √y) ^ 2) / (4 * π)) y / ER = D0 / √y := by
  subst eER ek0 eD0
  have hder : HasDerivAt (fun y ↦ (m * a / hb ^ 2) ^ 2 * ((1 + √y) ^ 2 - (1 - √y) ^ 2) / (4 * π)) _ y :=
    ((((((hasDerivAt_id' _).sqrt (by positivity)).const_add 1).fun_pow 2).fun_sub ((((hasDerivAt_id' _).sqrt (by positivity)).const_sub 1).fun_pow 2)).const_mul ((m * a / hb ^ 2) ^ 2)).div_const (4 * π)
  rw [hder.deriv]
  field_simp
  ring

/-- Above the crossing, the density of states of the outer circle minus that of the inner circle, divided by D0, is 1/√(1 + x). This ratio is the mean spin polarization at that energy, measured along the spin direction of the outer circle. -/
theorem spin_polarization_above_crossing (a m hb x D0 k0 ER : ℝ) (ha : 0 < a) (hm : 0 < m) (hhb : 0 < hb) (hx : 0 < x)
    (eD0 : D0 = m / (π * hb ^ 2)) (ek0 : k0 = m * a / hb ^ 2) (eER : ER = a * k0 / 2) :
    deriv (fun x ↦ (m * a / hb ^ 2) ^ 2 * ((√(1 + x) + 1) ^ 2 - (√(1 + x) - 1) ^ 2) / (4 * π)) x / (ER * D0) = 1 / √(1 + x) := by
  subst eER ek0 eD0
  have hder : HasDerivAt (fun x ↦ (m * a / hb ^ 2) ^ 2 * ((√(1 + x) + 1) ^ 2 - (√(1 + x) - 1) ^ 2) / (4 * π)) _ x :=
    (((((((hasDerivAt_id' _).const_add 1).sqrt (by positivity)).add_const 1).fun_pow 2).fun_sub (((((hasDerivAt_id' _).const_add 1).sqrt (by positivity)).sub_const 1).fun_pow 2)).const_mul ((m * a / hb ^ 2) ^ 2)).div_const (4 * π)
  rw [hder.deriv]
  field_simp
  ring

/-- The expression ER(2n/n0 − 2), which is the zero-temperature chemical potential for n > n0, equals n/D0 − m·a²/hb². -/
theorem chemical_potential_above_crossing (a m hb n D0 k0 ER n0 : ℝ) (ha : 0 < a) (hm : 0 < m) (hhb : 0 < hb) (hn : 0 < n)
    (eD0 : D0 = m / (π * hb ^ 2)) (ek0 : k0 = m * a / hb ^ 2) (eER : ER = a * k0 / 2)
    (en0 : n0 = k0 ^ 2 / π) :
    ER * (2 * n / n0 - 2) = n / D0 - m * a ^ 2 / hb ^ 2 := by
  subst en0 eER ek0 eD0
  field_simp

/-- The expression ER((n/n0)² − 1), which is the zero-temperature chemical potential for n < n0, equals −ER + π²·hb⁶·n²/(2m³a²). -/
theorem chemical_potential_below_crossing (a m hb n k0 ER n0 : ℝ) (ha : 0 < a) (hm : 0 < m) (hhb : 0 < hb) (hn : 0 < n)
    (ek0 : k0 = m * a / hb ^ 2) (eER : ER = a * k0 / 2) (en0 : n0 = k0 ^ 2 / π) :
    ER * ((n / n0) ^ 2 - 1) = (-ER) + π ^ 2 * hb ^ 6 * n ^ 2 / (2 * m ^ 3 * a ^ 2) := by
  subst en0 eER ek0
  field_simp
  ring

end RashbaBandsInTwoDimensionsScales
